import Mathlib

/-!
# Thermocapillary flow in a shallow metal melt with closed ends

A flat layer of metal melt lies on a solid skull of the same metal and is closed at both ends. Its surface temperature falls uniformly along x, and the surface-tension gradient pulls the surface toward the cold end. Away from the end walls the flow is taken as steady and parallel, with constant viscosity and density, uniform depth, no slip on the skull, no shear from the vapour and zero net flow. The velocity along x at height z above the skull is then u(z) = (Gs/m)·(3z²/(4H) − z/2). Here H is the depth of the melt, m its dynamic viscosity, and Gs = dσ/dx the gradient of the surface tension σ along x. Positive u points toward the cold end.
-/

open Real

namespace ThermocapillaryFlowInAShallowMetal

/-- At the melt surface, z = H, the velocity given by the profile is Gs·H/(4m). -/
theorem surface_velocity (H Gs m : ℝ) (hH : 0 < H) (hGs : 0 < Gs) (hm : 0 < m) :
    Gs / m * (3 * H ^ 2 / (4 * H) - H / 2) = Gs * H / (4 * m) := by
  field_simp
  ring

/-- At one third of the layer height, z = H/3, the velocity given by the profile is −Gs·H/(12m). -/
theorem velocity_at_one_third_height (H Gs m : ℝ) (hH : 0 < H) (hGs : 0 < Gs) (hm : 0 < m) :
    Gs / m * (3 * (H / 3) ^ 2 / (4 * H) - H / 3 / 2) = (-Gs) * H / (12 * m) := by
  field_simp
  ring

/-- At two thirds of the layer height, z = 2H/3, the velocity given by the profile is zero. -/
theorem velocity_zero_at_two_thirds_height (H Gs m : ℝ) (hH : 0 < H) (hGs : 0 < Gs) (hm : 0 < m) :
    Gs / m * (3 * (2 * H / 3) ^ 2 / (4 * H) - 2 * H / 3 / 2) = 0 := by
  field_simp
  ring

end ThermocapillaryFlowInAShallowMetal
